import Mathlib

/-!
# Interaction range and decay exponent from structure-factor readings

A two-dimensional Ising lattice alloy with site spacing a has the structure factor S(q), treated in the Gaussian approximation. u0, u1 and u2 are the values of 1/S at zero wavevector, at a wavevector q along a lattice axis, and at 2q.

For an interaction of finite range, w = qa, and (u1 − u0)/(1 − u0) is expanded as c w² − e0 w⁴ + k0 w⁶, where c is the mean square interaction distance divided by 4a². The quantity ff = (16 u1 − 15 u0 − u2)/(1 − u0) is 3w² times the estimate of the mean square interaction distance in units of a².

For a power-law interaction, 1/S = u0 + A qˢ is taken to hold at both nonzero wavevectors, with q in units of 1/a. There k0 stands for −ln(qa)/ln 2 instead.
-/

open Real

namespace InteractionRangeAndDecayExponentFrom

/-- Sixteen times the series at w minus the series at 2w, divided by 12w², equals c − 4 k0 w⁴. The coefficient e0 drops out. -/
theorem quartic_term_cancels_in_second_moment_combination (w c e0 k0 : ℝ) (hw : 0 < w) (hc : 0 < c) (he0 : 0 < e0) (hk0 : 0 < k0) :
    (16 * (c * w ^ 2 - e0 * w ^ 4 + k0 * w ^ 6) - (4 * c * w ^ 2 - 16 * e0 * w ^ 4 + 64 * k0 * w ^ 6)) / (12 * w ^ 2) = c - 4 * k0 * w ^ 4 := by
  field_simp
  ring

/-- The derivative of ff with respect to u0, divided by ff, is 1/(1 − u0) − 15/(16 u1 − 15 u0 − u2). -/
theorem relative_sensitivity_of_second_moment_to_zero_wavevector_reading (u0 u1 u2 ff : ℝ) (hu0 : 0 < u0) (hu1 : 0 < u1) (hu2 : 0 < u2) (hne : 1 - u0 ≠ 0)
    (hne1 : ff ≠ 0) (hne2 : 16 * u1 - 15 * u0 - u2 ≠ 0)
    (eff : ff = (16 * u1 - 15 * u0 - u2) / (1 - u0)) :
    deriv (fun u0 ↦ (16 * u1 - 15 * u0 - u2) / (1 - u0)) u0 / ff = 1 / (1 - u0) - 15 / (16 * u1 - 15 * u0 - u2) := by
  subst eff
  have hder : HasDerivAt (fun u0 ↦ (16 * u1 - 15 * u0 - u2) / (1 - u0)) _ u0 :=
    ((((hasDerivAt_id' _).const_mul 15).const_sub (16 * u1)).sub_const u2).fun_div ((hasDerivAt_id' _).const_sub 1) hne
  rw [hder.deriv]
  field_simp
  ring

/-- The derivative of ff with respect to u1, divided by ff, is 16/(16 u1 − 15 u0 − u2). -/
theorem relative_sensitivity_of_second_moment_to_longer_wave_reading (u0 u1 u2 ff : ℝ) (hu0 : 0 < u0) (hu1 : 0 < u1) (hu2 : 0 < u2) (hne : 1 - u0 ≠ 0)
    (hne1 : ff ≠ 0) (hne2 : 16 * u1 - 15 * u0 - u2 ≠ 0)
    (eff : ff = (16 * u1 - 15 * u0 - u2) / (1 - u0)) :
    deriv (fun u1 ↦ (16 * u1 - 15 * u0 - u2) / (1 - u0)) u1 / ff = 16 / (16 * u1 - 15 * u0 - u2) := by
  subst eff
  have hder : HasDerivAt (fun u1 ↦ (16 * u1 - 15 * u0 - u2) / (1 - u0)) _ u1 :=
    ((((hasDerivAt_id' _).const_mul 16).sub_const (15 * u0)).sub_const u2).div_const (1 - u0)
  rw [hder.deriv]
  field_simp

/-- The exponent s, computed as ln((u2 − u0)/(u1 − u0))/ln 2, has the derivative (1/(u1 − u0) − 1/(u2 − u0))/ln 2 with respect to u0. -/
theorem sensitivity_of_decay_exponent_to_zero_wavevector_reading (u0 u1 u2 : ℝ) (hu0 : 0 < u0) (hu1 : 0 < u1) (hu2 : 0 < u2) (hne : log 2 ≠ 0)
    (hne1 : u1 - u0 ≠ 0) (hne2 : u2 - u0 ≠ 0) :
    deriv (fun u0 ↦ log ((u2 - u0) / (u1 - u0)) / log 2) u0 = (1 / (u1 - u0) - 1 / (u2 - u0)) / log 2 := by
  have hder : HasDerivAt (fun u0 ↦ log ((u2 - u0) / (u1 - u0)) / log 2) _ u0 :=
    ((((hasDerivAt_id' _).const_sub u2).fun_div ((hasDerivAt_id' _).const_sub u1) hne1).log (by positivity)).div_const (log 2)
  rw [hder.deriv]
  field_simp
  ring

/-- The logarithm of the coefficient A, written as (1 − k0) ln(u1 − u0) + k0 ln(u2 − u0), has the derivative −((1 − k0)/(u1 − u0) + k0/(u2 − u0)) with respect to u0 at fixed k0. -/
theorem sensitivity_of_log_power_law_coefficient_to_zero_wavevector_reading (k0 u0 u1 u2 : ℝ) (hk0 : 0 < k0) (hu0 : 0 < u0) (hu1 : 0 < u1) (hu2 : 0 < u2)
    (hne : u1 - u0 ≠ 0) (hne1 : u2 - u0 ≠ 0) :
    deriv (fun u0 ↦ (1 - k0) * log (u1 - u0) + k0 * log (u2 - u0)) u0 = -((1 - k0) / (u1 - u0) + k0 / (u2 - u0)) := by
  have hder : HasDerivAt (fun u0 ↦ (1 - k0) * log (u1 - u0) + k0 * log (u2 - u0)) _ u0 :=
    ((((hasDerivAt_id' _).const_sub u1).log hne).const_mul (1 - k0)).fun_add ((((hasDerivAt_id' _).const_sub u2).log hne1).const_mul k0)
  rw [hder.deriv]
  ring

end InteractionRangeAndDecayExponentFrom
